import Mathlib

/-!
# Quadratic equation for the peroxymonosulfuric acid equilibrium in a piranha bath

In a piranha bath, sulfuric acid and hydrogen peroxide form peroxymonosulfuric acid and water: H₂SO₄ + H₂O₂ ⇌ H₂SO₅ + H₂O. The bath is a closed liquid phase at fixed temperature and pressure, and apart from proton transfer this is the only reaction. Amounts are in moles, counted without regard to protonation. Initially there are a of H₂SO₄, p of H₂O₂, w of H₂O and no H₂SO₅; x is the amount of H₂SO₅ formed. The equilibrium constant k, written with amounts, includes the activity coefficients, whose quotient is taken as constant. Equilibrium requires x(w + x) = k(a − x)(p − x), which is a quadratic equation in x, or a linear one if k = 1. Bq = k(a + p) + w is the coefficient of x in it with the sign reversed, and Dq = Bq² − 4(k − 1)kap is its discriminant.
-/

open Real

namespace QuadraticEquationForThePeroxymonosulfuricAcid

/-- The difference between the two sides of the equilibrium condition, k(a − x)(p − x) − x(w + x), equals the polynomial (k − 1)x² − (k(a + p) + w)x + kap. -/
theorem equilibrium_difference_eq_quadratic (k a p w x : ℝ) (hk : 0 < k) (ha : 0 < a) (hp : 0 < p) (hw : 0 < w) (hx : 0 < x) :
    k * (a - x) * (p - x) - x * (w + x) = (k - 1) * x ^ 2 - (k * (a + p) + w) * x + k * a * p := by
  ring

/-- The discriminant of the equation for the amount of H₂SO₅ equals k²(a − p)² + 2k(a + p)w + w² + 4kap. -/
theorem discriminant_eq_expanded_form (k a p w Bq Dq : ℝ) (hk : 0 < k) (ha : 0 < a) (hp : 0 < p) (hw : 0 < w)
    (eBq : Bq = k * (a + p) + w) (eDq : Dq = Bq ^ 2 - 4 * (k - 1) * k * a * p) :
    Dq = k ^ 2 * (a - p) ^ 2 + 2 * k * (a + p) * w + w ^ 2 + 4 * k * a * p := by
  subst eDq eBq
  ring

end QuadraticEquationForThePeroxymonosulfuricAcid
